import Mathlib

/-!
# Davidson-type corrections to multireference configuration interaction

Multireference configuration interaction (MRCI), truncated at double excitations, omits quadruple excitations. Davidson-type corrections estimate the missing energy from the correlation energy E_c and the reference weight w = c₀², the squared overlap of the normalised MRCI wavefunction with the reference state. With x = (1 − w)/w, the Davidson correction is E_c(1 − w), the renormalised Davidson correction is E_c·x, and the Davidson–Silver correction is E_c(1 − w)/(2w − 1).

The last theorem concerns a model of n identical, noninteracting two-level electron pairs, of which MRCI allows at most one to be excited. Each pair has excitation energy d and coupling K between its two configurations, and y = K² is the squared coupling. Es is the model's MRCI correlation energy and xs is its value of x. Their expressions, from the 2×2 eigenvalue problem, are taken as hypotheses. All variables are real.
-/

open Real

namespace DavidsonTypeCorrectionsToMultireferenceConfiguration

/-- For a positive reference weight w and x = (1 − w)/w, the ratio x/(1 + x) equals 1 − w, the factor multiplying the correlation energy in the Davidson correction. -/
theorem davidson_factor_in_terms_of_weight (w : ℝ) (hw : 0 < w) (hne : 1 + (1 - w) / w ≠ 0) :
    (1 - w) / w / (1 + (1 - w) / w) = 1 - w := by
  field_simp
  ring

/-- For a positive reference weight w ≠ 1/2 and x = (1 − w)/w, the ratio x/(1 − x) equals (1 − w)/(2w − 1), the factor multiplying the correlation energy in the Davidson–Silver correction. -/
theorem davidson_silver_factor_in_terms_of_weight (w : ℝ) (hw : 0 < w) (hne : 1 - (1 - w) / w ≠ 0) (hne1 : 2 * w - 1 ≠ 0) :
    (1 - w) / w / (1 - (1 - w) / w) = (1 - w) / (2 * w - 1) := by
  field_simp
  ring

/-- For positive x ≠ 1, adding x²/(1 − x) to the renormalised Davidson factor x gives the Davidson–Silver factor x/(1 − x). -/
theorem renormalised_factor_plus_remainder_eq_davidson_silver_factor (x : ℝ) (hx : 0 < x) (hne : 1 - x ≠ 0) :
    x + x ^ 2 / (1 - x) = x / (1 - x) := by
  field_simp
  ring

/-- In the model of n pairs, with MRCI correlation energy Es = (d − √(d² + 4ny))/2 and xs = −Es/(d − Es), the excitation energy d of a pair equals −Es(1 − xs)/xs. -/
theorem pair_excitation_energy_from_mrci_outputs (d y n Es xs : ℝ) (hd : 0 < d) (hy : 0 < y) (hn : 0 < n) (hne : d - Es ≠ 0)
    (hne1 : xs ≠ 0) (eEs : Es = (d - √(d ^ 2 + 4 * n * y)) / 2) (exs : xs = (-Es) / (d - Es)) :
    (-Es) * (1 - xs) / xs = d := by
  subst exs eEs
  grind

end DavidsonTypeCorrectionsToMultireferenceConfiguration
